import Mathlib

/-!
# Thermophoretic deposition in a cooled pipe: gas cooling and Talbot's coefficient

A well-mixed ideal gas flows steadily through a cooled pipe. Aerosol particles drift to the wall at velocity −Kν∇T/T (ν kinematic viscosity, T absolute temperature). md is the mass flow; cps, ks, mus are the gas's constant specific heat, conductivity and viscosity; Ds is the pipe diameter, hs the constant heat-transfer coefficient. Tws is the wall temperature; Tis and Tx are the gas temperatures at the inlet and at axial distance xs; ts = Tws/Tis. n is the pipe length divided by the cooling length ℓ = md·cps/(π·Ds·hs).

For the thermophoretic coefficient K, Talbot's form is assumed:
K = 2·cs·ss/(1+2·ss)·(1+kn·(a1+a2·exp(−a3/kn)))/(1+3·cmm·kn), with ss = la+ct·kn.
Here la is the gas-to-particle conductivity ratio, kn the Knudsen number (mean free path over particle radius), v = 1/kn, and cs, ct, cmm, a1, a2, a3 are positive model coefficients. Ksym and Kv denote K written in kn and in v.
-/

open Real

namespace ThermophoreticDepositionInACooledPipe

/-- The temperature profile Tx = Tws + (Tis − Tws)·exp(−xs/ℓ) satisfies the axial heat balance md·cps·dTx/dxs = −π·Ds·hs·(Tx − Tws). -/
theorem exponential_temperature_profile_satisfies_heat_balance (md cps Ds hs Tis Tws xs Tx : ℝ) (hmd : 0 < md) (hcps : 0 < cps) (hDs : 0 < Ds)
    (hhs : 0 < hs) (hTis : 0 < Tis) (hTws : 0 < Tws) (hxs : 0 < xs)
    (eTx : Tx = Tws + (Tis - Tws) * exp ((-π) * Ds * hs * xs / (md * cps))) :
    md * cps * deriv (fun xs ↦ Tws + (Tis - Tws) * exp ((-π) * Ds * hs * xs / (md * cps))) xs = (-π) * Ds * hs * (Tx - Tws) := by
  subst eTx
  have hder : HasDerivAt (fun xs ↦ Tws + (Tis - Tws) * exp ((-π) * Ds * hs * xs / (md * cps))) _ xs :=
    ((((hasDerivAt_id' _).const_mul ((-π) * Ds * hs)).div_const (md * cps)).exp.const_mul (Tis - Tws)).const_add Tws
  rw [hder.deriv]
  field_simp
  ring

/-- With Nu = hs·Ds/ks, Re = 4·md/(π·Ds·mus) and Pr = mus·cps/ks, the combination 4·Nu/(Re·Pr)·xs/Ds equals xs/ℓ, the axial distance in units of the cooling length. -/
theorem dimensionless_groups_combine_to_distance_over_cooling_length (md cps ks mus Ds hs xs : ℝ) (hmd : 0 < md) (hcps : 0 < cps) (hks : 0 < ks)
    (hmus : 0 < mus) (hDs : 0 < Ds) (hhs : 0 < hs) (hxs : 0 < xs) :
    4 * (hs * Ds / ks) / (4 * md / (π * Ds * mus) * (mus * cps / ks)) * xs / Ds = π * Ds * hs * xs / (md * cps) := by
  field_simp

/-- The logarithm of the inlet-to-outlet temperature ratio, −ln(ts + (1 − ts)·exp(−n)), has derivative 1 − ts/(ts + (1 − ts)·exp(−n)) with respect to n. This is one minus the ratio of wall to outlet temperature. -/
theorem slope_of_log_temperature_ratio_with_pipe_length (n ts : ℝ) (hn : 0 < n) (hts : 0 < ts) (hne : ts + (1 - ts) * exp (-n) ≠ 0) :
    deriv (fun n ↦ -log (ts + (1 - ts) * exp (-n))) n = 1 - ts / (ts + (1 - ts) * exp (-n)) := by
  have hder : HasDerivAt (fun n ↦ -log (ts + (1 - ts) * exp (-n))) _ n :=
    ((((hasDerivAt_id' _).fun_neg.exp.const_mul (1 - ts)).const_add ts).log hne).fun_neg
  rw [hder.deriv]
  field_simp
  ring

/-- At Knudsen number 1/v, Talbot's coefficient equals 2·cs·(la·v + ct)·(v + a1 + a2·exp(−a3·v)) divided by (v + 3·cmm)·((1 + 2·la)·v + 2·ct). -/
theorem talbot_coefficient_in_inverse_knudsen_number (la cs ct cmm a1 a2 a3 v Kv : ℝ) (hla : 0 < la) (hcs : 0 < cs) (hct : 0 < ct)
    (hcmm : 0 < cmm) (ha1 : 0 < a1) (ha2 : 0 < a2) (ha3 : 0 < a3) (hv : 0 < v)
    (eKv : Kv = 2 * cs * (la * v + ct) * (v + a1 + a2 * exp ((-a3) * v)) / ((v + 3 * cmm) * ((1 + 2 * la) * v + 2 * ct))) :
    2 * cs * (la + ct * (1 / v)) / (1 + 2 * (la + ct * (1 / v))) * (1 + 1 / v * (a1 + a2 * exp ((-a3) / (1 / v)))) / (1 + 3 * cmm * (1 / v)) = Kv := by
  subst eKv
  field_simp
  ring

/-- With the term a2·exp(−a3/kn) omitted and the conductivity ratio set to zero, Talbot's form has derivative 2·cs·ct with respect to kn at kn = 0. -/
theorem reduced_talbot_slope_at_zero_knudsen_and_zero_conductivity_ratio (cs ct cmm a1 : ℝ) (hcs : 0 < cs) (hct : 0 < ct) (hcmm : 0 < cmm) (ha1 : 0 < a1)
    (hne : 1 + 3 * cmm * 0 ≠ 0) (hne1 : 1 + 2 * (0 + ct * 0) ≠ 0) :
    deriv (fun kn ↦ 2 * cs * (0 + ct * kn) / (1 + 2 * (0 + ct * kn)) * (1 + kn * a1) / (1 + 3 * cmm * kn)) 0 = 2 * cs * ct := by
  have hder : HasDerivAt (fun kn ↦ 2 * cs * (0 + ct * kn) / (1 + 2 * (0 + ct * kn)) * (1 + kn * a1) / (1 + 3 * cmm * kn)) _ 0 :=
    ((((((hasDerivAt_id' _).const_mul ct).const_add 0).const_mul (2 * cs)).fun_div (((((hasDerivAt_id' _).const_mul ct).const_add 0).const_mul 2).const_add 1) (by positivity)).fun_mul (((hasDerivAt_id' _).mul_const a1).const_add 1)).fun_div (((hasDerivAt_id' _).const_mul (3 * cmm)).const_add 1) (by positivity)
  rw [hder.deriv]
  ring

/-- With the term a2·exp(−a3/kn) omitted, Talbot's form takes at kn = 0 the large-particle value K₀ = 2·cs·la/(1 + 2·la). -/
theorem reduced_talbot_value_at_zero_knudsen (la cs ct cmm a1 : ℝ) (hla : 0 < la) (hcs : 0 < cs) (hct : 0 < ct) (hcmm : 0 < cmm)
    (ha1 : 0 < a1) (hne : 1 + 3 * cmm * 0 ≠ 0) (hne1 : 1 + 2 * (la + ct * 0) ≠ 0) :
    2 * cs * (la + ct * 0) / (1 + 2 * (la + ct * 0)) * (1 + 0 * a1) / (1 + 3 * cmm * 0) = 2 * cs * la / (1 + 2 * la) := by
  ring

/-- With the term a2·exp(−a3/kn) omitted, the derivative of Talbot's form with respect to kn at kn = 0 is K₀·(ct/(la·(1 + 2·la)) + a1 − 3·cmm), where K₀ = 2·cs·la/(1 + 2·la). -/
theorem reduced_talbot_slope_at_zero_knudsen (la cs ct cmm a1 : ℝ) (hla : 0 < la) (hcs : 0 < cs) (hct : 0 < ct) (hcmm : 0 < cmm)
    (ha1 : 0 < a1) (hne : 1 + 3 * cmm * 0 ≠ 0) (hne1 : 1 + 2 * (la + ct * 0) ≠ 0) :
    deriv (fun kn ↦ 2 * cs * (la + ct * kn) / (1 + 2 * (la + ct * kn)) * (1 + kn * a1) / (1 + 3 * cmm * kn)) 0 = 2 * cs * la / (1 + 2 * la) * (ct / (la * (1 + 2 * la)) + a1 - 3 * cmm) := by
  have hder : HasDerivAt (fun kn ↦ 2 * cs * (la + ct * kn) / (1 + 2 * (la + ct * kn)) * (1 + kn * a1) / (1 + 3 * cmm * kn)) _ 0 :=
    ((((((hasDerivAt_id' _).const_mul ct).const_add la).const_mul (2 * cs)).fun_div (((((hasDerivAt_id' _).const_mul ct).const_add la).const_mul 2).const_add 1) (by positivity)).fun_mul (((hasDerivAt_id' _).mul_const a1).const_add 1)).fun_div (((hasDerivAt_id' _).const_mul (3 * cmm)).const_add 1) (by positivity)
  rw [hder.deriv]
  field_simp
  ring

/-- At fixed Knudsen number, the logarithmic sensitivity of Talbot's coefficient to the conductivity ratio, (la/K)·∂K/∂la, equals la/(ss·(1 + 2·ss)). -/
theorem talbot_sensitivity_to_conductivity_ratio (kn la cs ct cmm a1 a2 a3 ss Ksym : ℝ) (hkn : 0 < kn) (hla : 0 < la) (hcs : 0 < cs)
    (hct : 0 < ct) (hcmm : 0 < cmm) (ha1 : 0 < a1) (ha2 : 0 < a2) (ha3 : 0 < a3)
    (ess : ss = la + ct * kn)
    (eKsym : Ksym = 2 * cs * ss / (1 + 2 * ss) * (1 + kn * (a1 + a2 * exp ((-a3) / kn))) / (1 + 3 * cmm * kn)) :
    la * deriv (fun la ↦ 2 * cs * (la + ct * kn) / (1 + 2 * (la + ct * kn)) * (1 + kn * (a1 + a2 * exp ((-a3) / kn))) / (1 + 3 * cmm * kn)) la / Ksym = la / (ss * (1 + 2 * ss)) := by
  subst eKsym ess
  have hder : HasDerivAt (fun la ↦ 2 * cs * (la + ct * kn) / (1 + 2 * (la + ct * kn)) * (1 + kn * (a1 + a2 * exp ((-a3) / kn))) / (1 + 3 * cmm * kn)) _ la :=
    (((((hasDerivAt_id' _).add_const (ct * kn)).const_mul (2 * cs)).fun_div ((((hasDerivAt_id' _).add_const (ct * kn)).const_mul 2).const_add 1) (by positivity)).mul_const (1 + kn * (a1 + a2 * exp ((-a3) / kn)))).div_const (1 + 3 * cmm * kn)
  rw [hder.deriv]
  field_simp
  ring

end ThermophoreticDepositionInACooledPipe
